import Mathlib

/-!
# Diffusivity and skin concentration from the drying times of two films

Two solution films with initial concentrations b1 and b2 dry, their surfaces receding at speed v. A skin starts, at times T1 and T2, when the surface concentration reaches g. The diffusivity D, g and v are constant and common to both films. Each film is a half-space without convection, and g/bᵢ − 1 is small. The first-order onset condition is taken as a premise: Yᵢ = (√(πD)/2)(g/bᵢ − 1), where Y1 = v√T1 and Y2 = v√T2.

Solving the two conditions gives the inferred diffusivity
Dx = 4v²(b1√T1 − b2√T2)²/(π(b2 − b1)²)
and the inferred skin concentration
gx = b1·b2(√T1 − √T2)/(b1√T1 − b2√T2).
The derivatives of these formulas, each with the other measured quantities fixed, give the coefficients for propagating errors in v, b1 and b2. Denominators are assumed nonzero.
-/

open Real

namespace DiffusivityAndSkinConcentrationFromThe

/-- If both films obey the first-order onset condition with the same D and g, then (b2 − b1)/(b1·Y1 − b2·Y2) equals 2/√(πD), a relation free of g. -/
theorem two_onset_conditions_eliminate_skin_concentration (D g b1 b2 Y1 Y2 : ℝ) (hD : 0 < D) (hg : 0 < g) (hb1 : 0 < b1) (hb2 : 0 < b2)
    (hne : b1 * Y1 - b2 * Y2 ≠ 0) (eY1 : Y1 = √(π * D) / 2 * (g / b1 - 1))
    (eY2 : Y2 = √(π * D) / 2 * (g / b2 - 1)) :
    (b2 - b1) / (b1 * Y1 - b2 * Y2) = 2 / √(π * D) := by
  subst eY2 eY1
  grind

/-- The relative sensitivity of the inferred diffusivity to the recession speed, (v/Dx)·∂Dx/∂v, equals 2. -/
theorem diffusivity_relative_sensitivity_to_speed_eq_two (v b1 b2 T1 T2 Dx : ℝ) (hv : 0 < v) (hb1 : 0 < b1) (hb2 : 0 < b2) (hT1 : 0 < T1)
    (hT2 : 0 < T2) (hne : π * (b2 - b1) ^ 2 ≠ 0) (hne1 : Dx ≠ 0)
    (eDx : Dx = 4 * v ^ 2 * (b1 * √T1 - b2 * √T2) ^ 2 / (π * (b2 - b1) ^ 2)) :
    v * deriv (fun v ↦ 4 * v ^ 2 * (b1 * √T1 - b2 * √T2) ^ 2 / (π * (b2 - b1) ^ 2)) v / Dx = 2 := by
  subst eDx
  have hder : HasDerivAt (fun v ↦ 4 * v ^ 2 * (b1 * √T1 - b2 * √T2) ^ 2 / (π * (b2 - b1) ^ 2)) _ v :=
    ((((hasDerivAt_id' _).fun_pow 2).const_mul 4).mul_const ((b1 * √T1 - b2 * √T2) ^ 2)).div_const (π * (b2 - b1) ^ 2)
  rw [hder.deriv]
  grind

/-- The relative sensitivity of the inferred diffusivity to the initial concentration of film 1, (b1/Dx)·∂Dx/∂b1, equals 2·gx/(b2 − b1). -/
theorem diffusivity_relative_sensitivity_to_first_concentration (v b1 b2 T1 T2 Dx gx : ℝ) (hv : 0 < v) (hb1 : 0 < b1) (hb2 : 0 < b2) (hT1 : 0 < T1)
    (hT2 : 0 < T2) (hne : π * (b2 - b1) ^ 2 ≠ 0) (hne1 : b1 * √T1 - b2 * √T2 ≠ 0)
    (hne2 : Dx ≠ 0) (hne3 : b2 - b1 ≠ 0)
    (eDx : Dx = 4 * v ^ 2 * (b1 * √T1 - b2 * √T2) ^ 2 / (π * (b2 - b1) ^ 2))
    (egx : gx = b1 * b2 * (√T1 - √T2) / (b1 * √T1 - b2 * √T2)) :
    b1 * deriv (fun b1 ↦ 4 * v ^ 2 * (b1 * √T1 - b2 * √T2) ^ 2 / (π * (b2 - b1) ^ 2)) b1 / Dx = 2 * gx / (b2 - b1) := by
  subst egx eDx
  have hder : HasDerivAt (fun b1 ↦ 4 * v ^ 2 * (b1 * √T1 - b2 * √T2) ^ 2 / (π * (b2 - b1) ^ 2)) _ b1 :=
    (((((hasDerivAt_id' _).mul_const (√T1)).sub_const (b2 * √T2)).fun_pow 2).const_mul (4 * v ^ 2)).fun_div ((((hasDerivAt_id' _).const_sub b2).fun_pow 2).const_mul π) hne
  rw [hder.deriv]
  field_simp
  ring

/-- The relative sensitivity of the inferred diffusivity to the initial concentration of film 2, (b2/Dx)·∂Dx/∂b2, equals −2·gx/(b2 − b1). -/
theorem diffusivity_relative_sensitivity_to_second_concentration (v b1 b2 T1 T2 Dx gx : ℝ) (hv : 0 < v) (hb1 : 0 < b1) (hb2 : 0 < b2) (hT1 : 0 < T1)
    (hT2 : 0 < T2) (hne : π * (b2 - b1) ^ 2 ≠ 0) (hne1 : b1 * √T1 - b2 * √T2 ≠ 0)
    (hne2 : Dx ≠ 0) (hne3 : b2 - b1 ≠ 0)
    (eDx : Dx = 4 * v ^ 2 * (b1 * √T1 - b2 * √T2) ^ 2 / (π * (b2 - b1) ^ 2))
    (egx : gx = b1 * b2 * (√T1 - √T2) / (b1 * √T1 - b2 * √T2)) :
    b2 * deriv (fun b2 ↦ 4 * v ^ 2 * (b1 * √T1 - b2 * √T2) ^ 2 / (π * (b2 - b1) ^ 2)) b2 / Dx = (-2) * gx / (b2 - b1) := by
  subst egx eDx
  have hder : HasDerivAt (fun b2 ↦ 4 * v ^ 2 * (b1 * √T1 - b2 * √T2) ^ 2 / (π * (b2 - b1) ^ 2)) _ b2 :=
    (((((hasDerivAt_id' _).mul_const (√T2)).const_sub (b1 * √T1)).fun_pow 2).const_mul (4 * v ^ 2)).fun_div ((((hasDerivAt_id' _).sub_const b1).fun_pow 2).const_mul π) hne
  rw [hder.deriv]
  field_simp
  ring

/-- The change of the inferred skin concentration per relative change in the initial concentration of film 1, b1·∂gx/∂b1, equals −gx(gx − b2)/(b2 − b1). -/
theorem skin_concentration_sensitivity_to_first_concentration (b1 b2 T1 T2 gx : ℝ) (hb1 : 0 < b1) (hb2 : 0 < b2) (hT1 : 0 < T1) (hT2 : 0 < T2)
    (hne : b1 * √T1 - b2 * √T2 ≠ 0) (hne1 : b2 - b1 ≠ 0)
    (egx : gx = b1 * b2 * (√T1 - √T2) / (b1 * √T1 - b2 * √T2)) :
    b1 * deriv (fun b1 ↦ b1 * b2 * (√T1 - √T2) / (b1 * √T1 - b2 * √T2)) b1 = (-gx) * (gx - b2) / (b2 - b1) := by
  subst egx
  have hder : HasDerivAt (fun b1 ↦ b1 * b2 * (√T1 - √T2) / (b1 * √T1 - b2 * √T2)) _ b1 :=
    (((hasDerivAt_id' _).mul_const b2).mul_const (√T1 - √T2)).fun_div (((hasDerivAt_id' _).mul_const (√T1)).sub_const (b2 * √T2)) hne
  rw [hder.deriv]
  field_simp
  ring

/-- The change of the inferred skin concentration per relative change in the initial concentration of film 2, b2·∂gx/∂b2, equals gx(gx − b1)/(b2 − b1). -/
theorem skin_concentration_sensitivity_to_second_concentration (b1 b2 T1 T2 gx : ℝ) (hb1 : 0 < b1) (hb2 : 0 < b2) (hT1 : 0 < T1) (hT2 : 0 < T2)
    (hne : b1 * √T1 - b2 * √T2 ≠ 0) (hne1 : b2 - b1 ≠ 0)
    (egx : gx = b1 * b2 * (√T1 - √T2) / (b1 * √T1 - b2 * √T2)) :
    b2 * deriv (fun b2 ↦ b1 * b2 * (√T1 - √T2) / (b1 * √T1 - b2 * √T2)) b2 = gx * (gx - b1) / (b2 - b1) := by
  subst egx
  have hder : HasDerivAt (fun b2 ↦ b1 * b2 * (√T1 - √T2) / (b1 * √T1 - b2 * √T2)) _ b2 :=
    (((hasDerivAt_id' _).const_mul b1).mul_const (√T1 - √T2)).fun_div (((hasDerivAt_id' _).mul_const (√T2)).const_sub (b1 * √T1)) hne
  rw [hder.deriv]
  field_simp
  ring

end DiffusivityAndSkinConcentrationFromThe
